import Mathlib

/-!
# Spin response and contact asymmetry of a single-level donor transistor

A donor level is coupled to two wide-band leads with couplings Γ_L and Γ_R, at zero temperature and vanishing bias. Its zero-field energy from the Fermi level is ed, and Gam = Γ_L + Γ_R is its full width at half maximum without interaction. The Zeeman splitting b = gμ_B·B shifts the spin states to ε± = ed ∓ b/2. Without on-site repulsion, their occupations are taken to be n± = 1/2 − arctan(2ε±/Gam)/π, and the spin polarisation is m = n₊ − n₋. K0 is the energy scale of the linear spin response of this non-interacting level, m ≈ b/(2·K0). The conductance is proportional to the asymmetry factor A = 4Γ_LΓ_R/(Γ_L + Γ_R)² = 4r/(1 + r)², where r = Γ_R/Γ_L is the coupling ratio.
-/

open Real

namespace SpinResponseAndContactAsymmetryOf

/-- For a non-interacting level of width Gam > 0, the derivative of the polarisation m = [arctan((2·ed + b)/Gam) − arctan((2·ed − b)/Gam)]/π with respect to b at b = 0 is 1/(2·K0), where K0 = (π·Gam/4)(1 + 4·ed²/Gam²). -/
theorem noninteracting_polarisation_slope_at_zero_field (ed Gam K0 : ℝ) (hGam : 0 < Gam) (hne : 2 * K0 ≠ 0)
    (eK0 : K0 = π * Gam / 4 * (1 + 4 * ed ^ 2 / Gam ^ 2)) :
    deriv (fun b ↦ (arctan ((2 * ed + b) / Gam) - arctan ((2 * ed - b) / Gam)) / π) 0 = 1 / (2 * K0) := by
  subst eK0
  have hder : HasDerivAt (fun b ↦ (arctan ((2 * ed + b) / Gam) - arctan ((2 * ed - b) / Gam)) / π) _ 0 :=
    ((((hasDerivAt_id' _).const_add (2 * ed)).div_const Gam).arctan.fun_sub (((hasDerivAt_id' _).const_sub (2 * ed)).div_const Gam).arctan).div_const π
  rw [hder.deriv]
  field_simp
  ring

/-- For a coupling ratio r > 0, the asymmetry factor A = 4r/(1 + r)² satisfies r·d(ln A)/dr = (1 − r)/(1 + r). -/
theorem asymmetry_factor_logarithmic_derivative (r : ℝ) (hr : 0 < r) :
    r * deriv (fun r ↦ log (4 * r / (1 + r) ^ 2)) r = (1 - r) / (1 + r) := by
  have hder : HasDerivAt (fun r ↦ log (4 * r / (1 + r) ^ 2)) _ r :=
    (((hasDerivAt_id' _).const_mul 4).fun_div (((hasDerivAt_id' _).const_add 1).fun_pow 2) (by positivity)).log (by positivity)
  rw [hder.deriv]
  field_simp
  ring

end SpinResponseAndContactAsymmetryOf
